import Mathlib

/-!
# Capture of a point in a growing amorphous film by crystal grains

An amorphous film grows at the constant rate vv (thickness per time) and has reached the thickness hh after the time hh/vv. Nuclei appear independently throughout its volume at the constant mean rate Jv per volume and time, and grain fronts advance laterally at the constant speed uu.

X is the mean number of nuclei that could have captured a given point of the film plane by then, if every grain spans the film from birth. It is counted as if nucleation also continued in crystalline material and grains did not collide. After a time t, X = π·Jv·uu²·vv·t⁴/12.

If the fronts also need time to advance vertically, at the same speed uu, the mean number for a point at the top surface is smaller than X by at most π·Jv·hh⁴/(4·vv).
-/

open Real

namespace CaptureOfAPointInA

/-- With the deposition time hh/vv inserted for t, the mean number X becomes π·Jv·uu²·hh⁴/(12·vv³). -/
theorem mean_nucleus_number_in_terms_of_thickness (Jv uu vv hh : ℝ) (hJv : 0 < Jv) (huu : 0 < uu) (hvv : 0 < vv) (hhh : 0 < hh) :
    π * Jv * uu ^ 2 * vv * (hh / vv) ^ 4 / 12 = π * Jv * uu ^ 2 * hh ^ 4 / (12 * vv ^ 3) := by
  field_simp

/-- The bound π·Jv·hh⁴/(4·vv) on the reduction at the top surface equals 3·vv²/uu² times the mean number X at thickness hh. -/
theorem top_surface_correction_bound_eq_speed_ratio_times_mean_number (Jv uu vv hh : ℝ) (hJv : 0 < Jv) (huu : 0 < uu) (hvv : 0 < vv) (hhh : 0 < hh) :
    π * Jv * hh ^ 4 / (4 * vv) = 3 * vv ^ 2 / uu ^ 2 * π * Jv * uu ^ 2 * hh ^ 4 / (12 * vv ^ 3) := by
  field_simp
  ring

end CaptureOfAPointInA
